import Mathlib

/-!
# Nonparabolic band in the ballistic injection velocity of a two-dimensional transistor

Carriers in a ballistic two-dimensional transistor occupy an isotropic band ħ²k²/(2m) = E(1 + αE), with wave number k, energy E above the band edge, band-edge mass m and nonparabolicity α. The injection velocity is the current per width divided by the sheet charge density. The band shape enters the density's energy integral through k·dk/dE, and the current's through k(E).

At temperature T, with Boltzmann constant k_B, the theorems use the reduced energy x = E/(k_B·T), the reduced nonparabolicity b = α·k_B·T and the reduced wave number u = ħk/√(2m·k_B·T). The band then reads u² = x(1 + bx), so u = √(x(1 + bx)) and, for b > 0, x = (√(1 + 4bu²) − 1)/(2b). The parabolic band is b = 0. The derivative d(u²)/dx equals (ħ²/m)·k·dk/dE, and dx/du is the group velocity in units of √(k_B·T/(2m)).
-/

open Real

namespace NonparabolicBandInTheBallisticInjection

/-- For x > 0 and b > 0, the derivative of the squared reduced wave number x(1 + bx) with respect to the reduced energy x is 1 + 2bx, the band-shape factor in the density integral. -/
theorem deriv_wave_number_sq_wrt_energy (x b : ℝ) (hx : 0 < x) (hb : 0 < b) :
    deriv (fun x ↦ x * (1 + b * x)) x = 1 + 2 * b * x := by
  have hder : HasDerivAt (fun x ↦ x * (1 + b * x)) _ x :=
    (hasDerivAt_id' _).fun_mul (((hasDerivAt_id' _).const_mul b).const_add 1)
  rw [hder.deriv]
  ring

/-- At fixed reduced energy x > 0, the derivative of the reduced wave number √(x(1 + bx)) with respect to the nonparabolicity b, taken at b = 0, is x^(3/2)/2. -/
theorem deriv_wave_number_wrt_nonparabolicity_at_zero (x : ℝ) (hx : 0 < x) :
    deriv (fun b ↦ √(x * (1 + b * x))) 0 = (√x) ^ 3 / 2 := by
  have hder : HasDerivAt (fun b ↦ √(x * (1 + b * x))) _ 0 :=
    ((((hasDerivAt_id' _).mul_const x).const_add 1).const_mul x).sqrt (by positivity)
  rw [hder.deriv]
  grind

/-- For b > 0 and u > 0, the derivative of the reduced energy (√(1 + 4bu²) − 1)/(2b) with respect to the reduced wave number u, which is the reduced group velocity, equals 2u/√(1 + 4bu²). -/
theorem deriv_energy_wrt_wave_number (b u : ℝ) (hb : 0 < b) (hu : 0 < u) :
    deriv (fun u ↦ (√(1 + 4 * b * u ^ 2) - 1) / (2 * b)) u = 2 * u / √(1 + 4 * b * u ^ 2) := by
  have hder : HasDerivAt (fun u ↦ (√(1 + 4 * b * u ^ 2) - 1) / (2 * b)) _ u :=
    ((((((hasDerivAt_id' _).fun_pow 2).const_mul (4 * b)).const_add 1).sqrt (by positivity)).sub_const 1).div_const (2 * b)
  rw [hder.deriv]
  field_simp
  ring

end NonparabolicBandInTheBallisticInjection
